import Mathlib

/-!
# Electron mobility across a magnetic field at constant collision frequency

Electrons (mass mel, charge −qq, qq > 0) drift through a gas in uniform, constant electric and magnetic fields. Elastic collisions give friction with a speed-independent momentum-transfer collision frequency nu. The magnetic field has magnitude Bs and points along z (unit vector b). In SI units, wc = qq·Bs/mel is the angular cyclotron frequency, bh = wc/nu the Hall parameter and m0 = qq/(mel·nu) the unmagnetized mobility. The steady drift across the magnetic field is −mP·E⊥ + mH·E×b, with cross-field mobility mP = m0/(1 + bh²) and Hall mobility mH = bh·mP; these expressions are taken as definitions.

For free flights, scattering is isotropic, atoms are infinitely heavy, and the electric field has only the x component Ex. Then fx and fy are the mean x and y velocity components of electrons that have flown for time tau since their last collision.
-/

open Real

namespace ElectronMobilityAcrossAMagneticField

/-- The cross-field mobility equals bh/(1 + bh²) divided by the magnetic field Bs. -/
theorem cross_field_mobility_in_terms_of_hall_parameter (qq mel nu Bs wc bh m0 mP : ℝ) (hqq : 0 < qq) (hmel : 0 < mel) (hnu : 0 < nu)
    (hBs : 0 < Bs) (ewc : wc = qq * Bs / mel) (ebh : bh = wc / nu)
    (em0 : m0 = qq / (mel * nu)) (emP : mP = m0 / (1 + wc ^ 2 / nu ^ 2)) :
    mP = bh / (Bs * (1 + bh ^ 2)) := by
  subst emP em0 ebh ewc
  field_simp

/-- The Hall mobility equals bh²/(1 + bh²) divided by the magnetic field Bs. -/
theorem hall_mobility_in_terms_of_hall_parameter (qq mel nu Bs wc bh m0 mP mH : ℝ) (hqq : 0 < qq) (hmel : 0 < mel) (hnu : 0 < nu)
    (hBs : 0 < Bs) (ewc : wc = qq * Bs / mel) (ebh : bh = wc / nu)
    (em0 : m0 = qq / (mel * nu)) (emP : mP = m0 / (1 + wc ^ 2 / nu ^ 2))
    (emH : mH = wc / nu * mP) :
    mH = bh ^ 2 / (Bs * (1 + bh ^ 2)) := by
  subst emH emP em0 ebh ewc
  field_simp

/-- The strong-field expression mel·nu/(qq·Bs²) equals the cross-field mobility multiplied by 1 + 1/bh². -/
theorem strong_field_expression_exceeds_cross_field_mobility (qq mel nu Bs wc bh m0 mP : ℝ) (hqq : 0 < qq) (hmel : 0 < mel) (hnu : 0 < nu)
    (hBs : 0 < Bs) (ewc : wc = qq * Bs / mel) (ebh : bh = wc / nu)
    (em0 : m0 = qq / (mel * nu)) (emP : mP = m0 / (1 + wc ^ 2 / nu ^ 2)) :
    mP * (1 + 1 / bh ^ 2) = mel * nu / (qq * Bs ^ 2) := by
  subst emP em0 ebh ewc
  field_simp
  ring

/-- At fixed magnetic field, the logarithmic derivative of the cross-field mobility with respect to the collision frequency, ∂ln mP/∂ln nu, is (bh² − 1)/(bh² + 1). -/
theorem cross_field_mobility_log_slope_in_collision_frequency (qq mel nu Bs wc bh m0 mP : ℝ) (hqq : 0 < qq) (hmel : 0 < mel) (hnu : 0 < nu)
    (hBs : 0 < Bs) (ewc : wc = qq * Bs / mel) (ebh : bh = wc / nu)
    (em0 : m0 = qq / (mel * nu)) (emP : mP = m0 / (1 + wc ^ 2 / nu ^ 2)) :
    nu * deriv (fun nu ↦ qq / (mel * nu) / (1 + (qq * Bs / mel) ^ 2 / nu ^ 2)) nu / mP = (bh ^ 2 - 1) / (bh ^ 2 + 1) := by
  subst emP em0 ebh ewc
  have hder : HasDerivAt (fun nu ↦ qq / (mel * nu) / (1 + (qq * Bs / mel) ^ 2 / nu ^ 2)) _ nu :=
    ((hasDerivAt_const _ qq).fun_div ((hasDerivAt_id' _).const_mul mel) (by positivity)).fun_div (((hasDerivAt_const _ ((qq * Bs / mel) ^ 2)).fun_div ((hasDerivAt_id' _).fun_pow 2) (by positivity)).const_add 1) (by positivity)
  rw [hder.deriv]
  field_simp
  ring

/-- When the collision frequency equals the angular cyclotron frequency, the cross-field mobility is 1/(2·Bs). -/
theorem cross_field_mobility_at_collision_frequency_eq_cyclotron_frequency (qq mel Bs wc : ℝ) (hqq : 0 < qq) (hmel : 0 < mel) (hBs : 0 < Bs)
    (ewc : wc = qq * Bs / mel) :
    qq / (mel * wc) / (1 + (qq * Bs / mel) ^ 2 / wc ^ 2) = 1 / (2 * Bs) := by
  subst ewc
  field_simp
  ring

/-- The free-flight velocity components −(Ex/Bs)·sin(wc·tau) along x and fy = −(Ex/Bs)·(1 − cos(wc·tau)) along y satisfy the x component of the Lorentz equation of motion: the derivative of the x velocity with respect to tau is −qq·Ex/mel − wc·fy. -/
theorem free_flight_velocity_satisfies_lorentz_equation_x (qq mel Bs tau Ex wc fy : ℝ) (hqq : 0 < qq) (hmel : 0 < mel) (hBs : 0 < Bs)
    (htau : 0 < tau) (ewc : wc = qq * Bs / mel)
    (efy : fy = (-(Ex / Bs)) * (1 - cos (wc * tau))) :
    deriv (fun tau ↦ (-(Ex / Bs)) * sin (qq * Bs / mel * tau)) tau = (-qq) * Ex / mel - wc * fy := by
  subst efy ewc
  have hder : HasDerivAt (fun tau ↦ (-(Ex / Bs)) * sin (qq * Bs / mel * tau)) _ tau :=
    ((hasDerivAt_id' _).const_mul (qq * Bs / mel)).sin.const_mul (-(Ex / Bs))
  rw [hder.deriv]
  field_simp
  ring

/-- The free-flight velocity components fx = −(Ex/Bs)·sin(wc·tau) along x and −(Ex/Bs)·(1 − cos(wc·tau)) along y satisfy the y component of the Lorentz equation of motion: the derivative of the y velocity with respect to tau is wc·fx. -/
theorem free_flight_velocity_satisfies_lorentz_equation_y (qq mel Bs tau Ex wc fx : ℝ) (hqq : 0 < qq) (hmel : 0 < mel) (hBs : 0 < Bs)
    (htau : 0 < tau) (ewc : wc = qq * Bs / mel) (efx : fx = (-(Ex / Bs)) * sin (wc * tau)) :
    deriv (fun tau ↦ (-(Ex / Bs)) * (1 - cos (qq * Bs / mel * tau))) tau = wc * fx := by
  subst efx ewc
  have hder : HasDerivAt (fun tau ↦ (-(Ex / Bs)) * (1 - cos (qq * Bs / mel * tau))) _ tau :=
    (((hasDerivAt_id' _).const_mul (qq * Bs / mel)).cos.const_sub 1).const_mul (-(Ex / Bs))
  rw [hder.deriv]
  ring

/-- The Hall mobility equals 1/Bs minus the ratio of the cross-field mobility to the Hall parameter. -/
theorem hall_mobility_eq_inverse_field_minus_cross_field_term (qq mel nu Bs wc bh m0 mP mH : ℝ) (hqq : 0 < qq) (hmel : 0 < mel) (hnu : 0 < nu)
    (hBs : 0 < Bs) (ewc : wc = qq * Bs / mel) (ebh : bh = wc / nu)
    (em0 : m0 = qq / (mel * nu)) (emP : mP = m0 / (1 + wc ^ 2 / nu ^ 2))
    (emH : mH = wc / nu * mP) :
    1 / Bs - mP / bh = mH := by
  subst emH emP em0 ebh ewc
  field_simp
  ring

end ElectronMobilityAcrossAMagneticField
